import Mathlib

/-!
# Bruggeman's effective medium for a porous dielectric with filled pores

A porous dielectric is a mixture of a pore phase, which may be filled with another material, and a matrix. Both phases are linear and isotropic, and the fields are quasi-static. The mean field in each phase is taken as the field inside a sphere of that phase embedded in the effective medium. This gives Bruggeman's equation P·(kp − k)/(kp + (d − 1)·k) + (1 − P)·(km − k)/(km + (d − 1)·k) = 0.

Here kp, km and k are the relative permittivities of the pore phase, the matrix and the mixture, all taken as real. P is the volume fraction of the pore phase, and d is the number of dimensions (3 for spheres, 2 for long cylinders across the field). The symbol b stands for (d·P − 1)·kp + (d − 1 − d·P)·km, and X is the permittivity of the mixture as the variable of a derivative.
-/

open Real

namespace BruggemanSEffectiveMediumForA

/-- The left side of Bruggeman's equation, multiplied by both denominators, is the quadratic polynomial kp·km + b·k − (d − 1)·k² in the permittivity k of the mixture. -/
theorem bruggeman_sum_cleared_of_denominators (k kp km d P b : ℝ) (hk : 0 < k) (hkp : 0 < kp) (hkm : 0 < km) (hd : 0 < d) (hP : 0 < P)
    (eb : b = (d * P - 1) * kp + (d - 1 - d * P) * km) :
    P * (kp - k) * (km + (d - 1) * k) + (1 - P) * (km - k) * (kp + (d - 1) * k) = kp * km + b * k - (d - 1) * k ^ 2 := by
  subst eb
  ring

/-- The discriminant b² + 4·(d − 1)·kp·km of Bruggeman's quadratic is written out in powers of the two phase permittivities. The coefficient of kp² is (d·P − 1)². -/
theorem bruggeman_discriminant_expanded (kp km d P b : ℝ) (hkp : 0 < kp) (hkm : 0 < km) (hd : 0 < d) (hP : 0 < P)
    (eb : b = (d * P - 1) * kp + (d - 1 - d * P) * km) :
    b ^ 2 + 4 * (d - 1) * kp * km = (d * P - 1) ^ 2 * kp ^ 2 + 2 * (d ^ 2 * P * (1 - P) + d - 1) * kp * km + (d - 1 - d * P) ^ 2 * km ^ 2 := by
  subst eb
  ring

/-- The derivative of the matrix term (km − X)/(km + (d − 1)·X), taken without its volume fraction, with respect to the mixture's permittivity X is −d·km/(km + (d − 1)·X)². -/
theorem deriv_matrix_term_wrt_effective_permittivity (km d X : ℝ) (hkm : 0 < km) (hd : 0 < d) (hX : 0 < X) (hne : km + (d - 1) * X ≠ 0)
    (hne1 : (km + (d - 1) * X) ^ 2 ≠ 0) :
    deriv (fun X ↦ (km - X) / (km + (d - 1) * X)) X = (-d) * km / (km + (d - 1) * X) ^ 2 := by
  have hder : HasDerivAt (fun X ↦ (km - X) / (km + (d - 1) * X)) _ X :=
    ((hasDerivAt_id' _).const_sub km).fun_div (((hasDerivAt_id' _).const_mul (d - 1)).const_add km) hne
  rw [hder.deriv]
  ring

end BruggemanSEffectiveMediumForA
